import Mathlib

/-!
# Flux and released amount in a two-site model of diffusion through a nitride/oxide stack

Gallium diffuses from a constant source through a nitride/oxide stack into a perfect sink. Solubilities and diffusivities are independent of time and activity, and the stack starts empty. Each layer's storage is lumped at its mid-plane, giving two sites in a chain of three diffusion resistances. The released flux j then obeys j″ + (k1 + k2)·j′ + k1·k2·j = k1·k2·J, with j(0) = j′(0) = 0. Primes denote derivatives with respect to the time t, J is the steady flux, and k1 and k2 are the two positive, distinct decay rates.

The solution, written as f = j/J, is
f = 1 − (k2·exp(−k1·t) − k1·exp(−k2·t))/(k2 − k1).

The amount Q released per area is given by
Q/J = t − 1/k1 − 1/k2 + ε(t),
where 1/k1 + 1/k2 is the time lag and
ε(t) = ((k2/k1)·exp(−k1·t) − (k1/k2)·exp(−k2·t))/(k2 − k1).
-/

open Real

namespace FluxAndReleasedAmountInA

/-- The two-site expression for the normalized released flux j/J has zero time derivative at t = 0. -/
theorem released_flux_has_zero_initial_slope (k1 k2 : ℝ) (hk1 : 0 < k1) (hk2 : 0 < k2) (hne : k2 - k1 ≠ 0) :
    deriv (fun t ↦ 1 - (k2 * exp ((-k1) * t) - k1 * exp ((-k2) * t)) / (k2 - k1)) 0 = 0 := by
  have hder : HasDerivAt (fun t ↦ 1 - (k2 * exp ((-k1) * t) - k1 * exp ((-k2) * t)) / (k2 - k1)) _ 0 :=
    (((((hasDerivAt_id' _).const_mul (-k1)).exp.const_mul k2).fun_sub (((hasDerivAt_id' _).const_mul (-k2)).exp.const_mul k1)).div_const (k2 - k1)).const_sub 1
  rw [hder.deriv]
  ring

/-- For t > 0, the time derivative of the two-site expression Q/J = t − 1/k1 − 1/k2 + ε(t) equals the normalized released flux f = j/J. -/
theorem time_derivative_of_released_amount_eq_flux (t k1 k2 f : ℝ) (ht : 0 < t) (hk1 : 0 < k1) (hk2 : 0 < k2) (hne : k2 - k1 ≠ 0)
    (ef : f = 1 - (k2 * exp ((-k1) * t) - k1 * exp ((-k2) * t)) / (k2 - k1)) :
    deriv (fun t ↦ t - 1 / k1 - 1 / k2 + (k2 / k1 * exp ((-k1) * t) - k1 / k2 * exp ((-k2) * t)) / (k2 - k1)) t = f := by
  subst ef
  have hder : HasDerivAt (fun t ↦ t - 1 / k1 - 1 / k2 + (k2 / k1 * exp ((-k1) * t) - k1 / k2 * exp ((-k2) * t)) / (k2 - k1)) _ t :=
    (((hasDerivAt_id' _).sub_const (1 / k1)).sub_const (1 / k2)).fun_add (((((hasDerivAt_id' _).const_mul (-k1)).exp.const_mul (k2 / k1)).fun_sub (((hasDerivAt_id' _).const_mul (-k2)).exp.const_mul (k1 / k2))).div_const (k2 - k1))
  rw [hder.deriv]
  field_simp
  ring

end FluxAndReleasedAmountInA
